import Mathlib

/-!
# Orientation of MoS₂ nuclei at steps on Au(111)

A MoS₂ nucleus on stepped Au(111) is modelled as a regular hexagon whose sides alternate between edge types A and B. One full side touches a step: an A side in the favoured orientation, a B side in the unfavoured one, which is turned by half a turn. gA and gB are the free energies per length of the free edges, sA and sB those of the same edges in contact with the step. The attachment gain of an edge type is its free value minus its contact value.

The two orientations are in equilibrium at temperature T. x is the contact length divided by kT/ε, where k is the Boltzmann constant and ε > 0 is the free energy per contact length that favours one orientation. Px is the probability of the unfavoured orientation at x. For two independent neighbouring nuclei with equal contact lengths, p is this probability for each.
-/

open Real

namespace OrientationOfMosNucleiAtSteps

/-- Per unit side length, the edge free energy of the nucleus with a B side at the step minus that with an A side at the step equals the attachment gain of A minus that of B. -/
theorem edge_energy_difference_eq_attachment_gain_difference (gA gB sA sB : ℝ) (hgA : 0 < gA) (hgB : 0 < gB) (hsA : 0 < sA) (hsB : 0 < sB) :
    3 * gA + 2 * gB + sB - (2 * gA + 3 * gB + sA) = gA - sA - (gB - sB) := by
  ring

/-- For x > 0, the derivative of the unfavoured-orientation probability 1/(1 + exp x) with respect to the scaled contact length x is −Px(1 − Px). -/
theorem deriv_unfavoured_probability_wrt_scaled_length (x Px : ℝ) (hx : 0 < x) (ePx : Px = 1 / (1 + exp x)) :
    deriv (fun x ↦ 1 / (1 + exp x)) x = (-Px) * (1 - Px) := by
  subst ePx
  have hder : HasDerivAt (fun x ↦ 1 / (1 + exp x)) _ x :=
    (hasDerivAt_const _ 1).fun_div ((hasDerivAt_id' _).exp.const_add 1) (by positivity)
  rw [hder.deriv]
  field_simp
  ring

/-- The probability 2p(1 − p) that two neighbouring nuclei have opposite orientations has the derivative 2(1 − 2p) with respect to p, for p > 0. -/
theorem deriv_opposite_neighbour_probability (p : ℝ) (hp : 0 < p) :
    deriv (fun p ↦ 2 * p * (1 - p)) p = 2 * (1 - 2 * p) := by
  have hder : HasDerivAt (fun p ↦ 2 * p * (1 - p)) _ p :=
    ((hasDerivAt_id' _).const_mul 2).fun_mul ((hasDerivAt_id' _).const_sub 1)
  rw [hder.deriv]
  ring

end OrientationOfMosNucleiAtSteps
